import Mathlib

/-!
# Boundary conditions for the image potential of a point charge above a dielectric

Vacuum fills z > 0, and a linear, local, isotropic medium of static relative permittivity er fills z < 0, where z is the coordinate normal to the surface. A point charge q sits in the vacuum at height zp, and rho is the lateral distance from the surface normal through the charge. The theorems take rho, zp and er to be positive. Potentials are in units of q/(4πε₀). With β = (er − 1)/(er + 1), the trial potential in the vacuum is 1/√(rho² + (z − zp)²) − β/√(rho² + (z + zp)²), that of the charge and an image charge −βq at z = −zp. The trial potential in the medium is (1 − β)/√(rho² + (z − zp)²). Derivatives are taken with respect to z at fixed rho.
-/

open Real

namespace BoundaryConditionsForTheImagePotential

/-- At the surface z = 0, the trial potential in the vacuum equals the trial potential in the medium. -/
theorem potential_continuous_at_surface (rho zp er : ℝ) (hrho : 0 < rho) (hzp : 0 < zp) (her : 0 < er)
    (hne : √(rho ^ 2 + (0 - zp) ^ 2) ≠ 0) (hne1 : √(rho ^ 2 + (0 + zp) ^ 2) ≠ 0) :
    1 / √(rho ^ 2 + (0 - zp) ^ 2) - (er - 1) / (er + 1) / √(rho ^ 2 + (0 + zp) ^ 2) = (1 - (er - 1) / (er + 1)) / √(rho ^ 2 + (0 - zp) ^ 2) := by
  ring

/-- At the surface z = 0, the z-derivative of the trial potential in the vacuum equals er times the z-derivative of the trial potential in the medium, so the normal component of the electric displacement is continuous. -/
theorem normal_displacement_continuous_at_surface (rho zp er : ℝ) (hrho : 0 < rho) (hzp : 0 < zp) (her : 0 < er)
    (hne : √(rho ^ 2 + (0 - zp) ^ 2) ≠ 0) (hne1 : √(rho ^ 2 + (0 + zp) ^ 2) ≠ 0) :
    deriv (fun z ↦ 1 / √(rho ^ 2 + (z - zp) ^ 2) - (er - 1) / (er + 1) / √(rho ^ 2 + (z + zp) ^ 2)) 0 = er * deriv (fun z ↦ (1 - (er - 1) / (er + 1)) / √(rho ^ 2 + (z - zp) ^ 2)) 0 := by
  have hder1 : HasDerivAt (fun z ↦ 1 / √(rho ^ 2 + (z - zp) ^ 2) - (er - 1) / (er + 1) / √(rho ^ 2 + (z + zp) ^ 2)) _ 0 :=
    ((hasDerivAt_const _ 1).fun_div (((((hasDerivAt_id' _).sub_const zp).fun_pow 2).const_add (rho ^ 2)).sqrt (by positivity)) (by positivity)).fun_sub ((hasDerivAt_const _ ((er - 1) / (er + 1))).fun_div (((((hasDerivAt_id' _).add_const zp).fun_pow 2).const_add (rho ^ 2)).sqrt (by positivity)) (by positivity))
  have hder2 : HasDerivAt (fun z ↦ (1 - (er - 1) / (er + 1)) / √(rho ^ 2 + (z - zp) ^ 2)) _ 0 :=
    (hasDerivAt_const _ (1 - (er - 1) / (er + 1))).fun_div (((((hasDerivAt_id' _).sub_const zp).fun_pow 2).const_add (rho ^ 2)).sqrt (by positivity)) (by positivity)
  rw [hder1.deriv, hder2.deriv]
  field_simp
  ring

end BoundaryConditionsForTheImagePotential
